import Mathlib

/-!
# Whole and split wafer lots in a comparison of two polishing slurries

Two slurries are compared by the difference between their mean tungsten removal rates, measured on L lots of 2m wafers each. A wafer's rate is the sum of its slurry's mean rate, a shift shared by its lot, and its own deviation. Shifts and deviations have mean zero and are all mutually uncorrelated, with standard deviation u for the lot shifts and w for the wafer deviations. The slurries are assigned without regard to their values. In the whole-lot plan each slurry gets half of the lots; in the split-lot plan it gets m wafers of every lot. The variance of the difference is then 4u²/L + 2w²/(Lm) for whole lots and 2w²/(Lm) for split lots. Lp is a number of whole lots, also of 2m wafers each, that replaces L in the whole-lot plan.
-/

open Real

namespace WholeAndSplitWaferLotsIn

/-- The variance of the difference in mean removal rate with whole lots, divided by that with split lots, is 1 + 2mu²/w² when both plans use the same number of lots of the same size. -/
theorem whole_to_split_variance_ratio (u w m L : ℝ) (hu : 0 < u) (hw : 0 < w) (hm : 0 < m) (hL : 0 < L) :
    (4 * u ^ 2 / L + 2 * w ^ 2 / (L * m)) / (2 * w ^ 2 / (L * m)) = 1 + 2 * m * u ^ 2 / w ^ 2 := by
  field_simp
  ring

/-- If the number of whole lots Lp is L(1 + 2mu²/w²), the whole-lot plan gives the same variance of the difference in mean removal rate as L split lots of the same size. -/
theorem whole_lot_variance_eq_split_of_lot_number (u w m L Lp : ℝ) (hu : 0 < u) (hw : 0 < w) (hm : 0 < m) (hL : 0 < L)
    (eLp : Lp = L * (1 + 2 * m * u ^ 2 / w ^ 2)) :
    4 * u ^ 2 / Lp + 2 * w ^ 2 / (Lp * m) = 2 * w ^ 2 / (L * m) := by
  subst eLp
  field_simp
  ring

end WholeAndSplitWaferLotsIn
